import Mathlib

/-!
# Van der Pauw cross and electrical linewidth of a copper line with sloping walls

A cross-bridge resistor measures a copper line's electrical width (cross-sectional area over thickness). Cross and bridge share their thickness and uniform resistivity rr; currents are steady. Sheet resistance is resistivity over thickness.

For a half-plane sheet of thickness dd, x is the distance from a point contact on the edge, and d1, d2, d3 are the successive spacings of four edge contacts. R₁₂ and R₂₃ are the voltages across the other two contacts per unit current through contacts 1, 2 and 2, 3.

The line's plane walls tilt by θ from the vertical, opening upward; ss = tan θ. Its electrical width is the top width ww minus thickness times ss, or equally the floor width wf plus thickness times ss. Two structures with equal rr and ss have thicknesses da and da + db, sheet resistances R′ and R″, and electrical widths W′ and W″.
-/

open Real

namespace VanDerPauwCrossAndElectrical

/-- For the potential −((rr/dd)/π) ln x, the radial current density (field over resistivity) times the area π·x·dd of the half-cylinder of radius x equals 1 at every radius x > 0. -/
theorem log_potential_carries_unit_current (x dd rr : ℝ) (hx : 0 < x) (hdd : 0 < dd) (hrr : 0 < rr) :
    (-deriv (fun x ↦ (-(rr / dd)) / π * log x) x) / rr * π * x * dd = 1 := by
  have hder : HasDerivAt (fun x ↦ (-(rr / dd)) / π * log x) _ x :=
    ((hasDerivAt_id' _).log (by positivity)).const_mul ((-(rr / dd)) / π)
  rw [hder.deriv]
  field_simp

/-- For any positive contact spacings, the ratios d2(d1 + d2 + d3)/((d1 + d2)(d2 + d3)) and d1·d3/((d1 + d2)(d2 + d3)) add up to 1. On a half-plane of sheet resistance R_s, they are the terms exp(−πR₁₂/R_s) and exp(−πR₂₃/R_s) of van der Pauw's relation. -/
theorem van_der_pauw_spacing_ratios_sum_to_one (d1 d2 d3 : ℝ) (hd1 : 0 < d1) (hd2 : 0 < d2) (hd3 : 0 < d3) :
    d2 * (d1 + d2 + d3) / ((d1 + d2) * (d2 + d3)) + d1 * d3 / ((d1 + d2) * (d2 + d3)) = 1 := by
  field_simp
  ring

/-- For two lines of different depths with the same top width ww, the combination (R′W′ − R″W″)/(R′ − R″) of sheet resistances and electrical widths equals ww. -/
theorem two_depths_with_common_top_width_give_top_width (ww da db ss rr : ℝ) (hww : 0 < ww) (hda : 0 < da) (hdb : 0 < db) (hss : 0 < ss)
    (hrr : 0 < rr) (hne : rr / da - rr / (da + db) ≠ 0) :
    (rr / da * (ww - da * ss) - rr / (da + db) * (ww - (da + db) * ss)) / (rr / da - rr / (da + db)) = ww := by
  grind

/-- For two lines with the same floor width wf, polished to different heights, the combination (R′W′ − R″W″)/(R′ − R″) equals wf. -/
theorem two_polish_heights_with_common_floor_width_give_floor_width (wf da db ss rr : ℝ) (hwf : 0 < wf) (hda : 0 < da) (hdb : 0 < db) (hss : 0 < ss)
    (hrr : 0 < rr) (hne : rr / da - rr / (da + db) ≠ 0) :
    (rr / da * (wf + da * ss) - rr / (da + db) * (wf + (da + db) * ss)) / (rr / da - rr / (da + db)) = wf := by
  grind

end VanDerPauwCrossAndElectrical
